import Mathlib

/-!
# Area per bit of a replicated register file

A register file is built from copies of one storage array. Every copy carries all W write ports, and the read ports are divided among the copies. A cell without ports is a square of side y track pitches, and each port adds one pitch to its width and height. Only cell area counts.

The track pitch is g, and a = y + W is the cell side, in pitches, without read ports. The total number of read ports is r; u, v and w are the read ports of individual copies. A copy with u read ports has cell area g²(a + u)². The number of copies x is treated as continuous; with equally shared reads, the total area per stored bit is x·g²·(a + r/x)². All variables are positive reals. Areas written without g are in units of g².
-/

open Real

namespace AreaPerBitOfAReplicated

/-- For three copies with u, v and w read ports, the read-line crossing term u² + v² + w² equals its value for equal sharing, (u + v + w)²/3, plus the squared deviations of u, v and w from their mean. -/
theorem three_copy_read_crossings_eq_equal_share_plus_deviations (u v w : ℝ) (hu : 0 < u) (hv : 0 < v) (hw : 0 < w) :
    u ^ 2 + v ^ 2 + w ^ 2 = (u + v + w) ^ 2 / 3 + (u - (u + v + w) / 3) ^ 2 + (v - (u + v + w) / 3) ^ 2 + (w - (u + v + w) / 3) ^ 2 := by
  ring

/-- With equally shared reads, the derivative of the area per bit with respect to the number of copies x, at fixed a, r and g, is g²(a² − r²/x²). -/
theorem deriv_area_per_bit_wrt_copies (a r x g : ℝ) (ha : 0 < a) (hr : 0 < r) (hx : 0 < x) (hg : 0 < g) :
    deriv (fun x ↦ x * g ^ 2 * (a + r / x) ^ 2) x = g ^ 2 * (a ^ 2 - r ^ 2 / x ^ 2) := by
  have hder : HasDerivAt (fun x ↦ x * g ^ 2 * (a + r / x) ^ 2) _ x :=
    ((hasDerivAt_id' _).mul_const (g ^ 2)).fun_mul ((((hasDerivAt_const _ r).fun_div (hasDerivAt_id' _) (by positivity)).const_add a).fun_pow 2)
  rw [hder.deriv]
  grind

/-- With equally shared reads, the area per bit of x copies, in units of g², equals 4ar plus the square (a√x − r/√x)². -/
theorem area_per_bit_completed_square (a r x : ℝ) (ha : 0 < a) (hr : 0 < r) (hx : 0 < x) :
    x * (a + r / x) ^ 2 = 4 * a * r + (a * √x - r / √x) ^ 2 := by
  field_simp
  rw [Real.sq_sqrt (by positivity)]
  ring

/-- The area per bit of x copies with equally shared reads, minus that of a single copy with all r read ports, is (x − 1)(a² − r²/x) in units of g². -/
theorem equal_share_area_minus_single_copy_area (a r x : ℝ) (ha : 0 < a) (hr : 0 < r) (hx : 0 < x) :
    x * (a + r / x) ^ 2 - (a + r) ^ 2 = (x - 1) * (a ^ 2 - r ^ 2 / x) := by
  field_simp
  ring

/-- For three reads and two writes, two copies with two read ports and one read port take y² + 4y more area per bit than a single copy, in units of g². -/
theorem two_copy_extra_area_three_reads_two_writes (y : ℝ) (hy : 0 < y) :
    (y + 4) ^ 2 + (y + 3) ^ 2 - (y + 5) ^ 2 = y ^ 2 + 4 * y := by
  ring

/-- For three reads and two writes, three copies with one read port each take 2(y² + 4y + 1) more area per bit than a single copy, in units of g². -/
theorem three_copy_extra_area_three_reads_two_writes (y : ℝ) (hy : 0 < y) :
    3 * (y + 3) ^ 2 - (y + 5) ^ 2 = 2 * (y ^ 2 + 4 * y + 1) := by
  ring

/-- For two copies with u and v read ports, the read-line crossing term u² + v² equals its value for equal sharing, (u + v)²/2, plus half the square of the difference u − v. -/
theorem two_copy_read_crossings_eq_equal_share_plus_imbalance (u v : ℝ) (hu : 0 < u) (hv : 0 < v) :
    u ^ 2 + v ^ 2 = (u + v) ^ 2 / 2 + (u - v) ^ 2 / 2 := by
  ring

/-- The area per bit of one copy with u + v read ports, minus that of two copies with u and v read ports, is 2uv − a² in units of g²: the saved read crossings less the added base and write part. -/
theorem single_copy_area_minus_two_copy_area (a u v : ℝ) (ha : 0 < a) (hu : 0 < u) (hv : 0 < v) :
    (a + u + v) ^ 2 - (a + u) ^ 2 - (a + v) ^ 2 = 2 * u * v - a ^ 2 := by
  ring

end AreaPerBitOfAReplicated
